import Mathlib

/-!
# Modulus interaction of a small sphere with a screw dislocation

A misfit-free particle, perfectly bonded to its matrix, interacts with an elastic field because its stiffness differs. Strains are small and the materials linear elastic.

A test bar of unit cross-section, held at mean strain es, has a segment of length l with modulus C1 and a remainder of length m with modulus C0. Kb is its force per elongation.

The screw dislocation runs along z, with Burgers vector of length bs and displacement bs·arctan(y/x)/(2π) along z; x and y are Cartesian coordinates measured from the line.

For an isotropic sphere in an isotropic matrix of Poisson ratio nu, the leading-order interaction energy is proportional to D/(1 + βD). Here D is the ratio of the sphere's shear modulus to the matrix's, minus 1, and β = 2(4 − 5nu)/(15(1 − nu)).

lam and G are the Lamé constants of an isotropic solid, G being the shear modulus.
-/

open Real

namespace ModulusInteractionOfASmallSphere

/-- The stored energy of the bar with the segment, minus that of a uniform bar of modulus C0 at the same mean strain, is half the segment length times the mean strain, the modulus difference C1 − C0 and the strain in the segment. -/
theorem bar_energy_change_eq_half_modulus_difference_times_strains (es l m C0 C1 Kb : ℝ) (hes : 0 < es) (hl : 0 < l) (hm : 0 < m) (hC0 : 0 < C0)
    (hC1 : 0 < C1) (eKb : Kb = 1 / (m / C0 + l / C1)) :
    (es * (l + m)) ^ 2 * Kb / 2 - C0 * es ^ 2 * (l + m) / 2 = l * es * (C1 - C0) * (es * (l + m) * Kb / C1) / 2 := by
  subst eKb
  field_simp
  ring

/-- For x and y positive, the strain of the screw dislocation contracted with itself, e:e, equals bs²/(8π²r²), where r² = x² + y² is the squared distance from the line. -/
theorem screw_dislocation_strain_contraction (x y bs : ℝ) (hx : 0 < x) (hy : 0 < y) (hbs : 0 < bs) :
    2 * ((deriv (fun x ↦ bs * arctan (y / x) / (2 * π)) x / 2) ^ 2 + (deriv (fun y ↦ bs * arctan (y / x) / (2 * π)) y / 2) ^ 2) = bs ^ 2 / (8 * π ^ 2 * (x ^ 2 + y ^ 2)) := by
  have hder1 : HasDerivAt (fun x ↦ bs * arctan (y / x) / (2 * π)) _ x :=
    (((hasDerivAt_const _ y).fun_div (hasDerivAt_id' _) (by positivity)).arctan.const_mul bs).div_const (2 * π)
  have hder2 : HasDerivAt (fun y ↦ bs * arctan (y / x) / (2 * π)) _ y :=
    (((hasDerivAt_id' _).div_const x).arctan.const_mul bs).div_const (2 * π)
  rw [hder1.deriv, hder2.deriv]
  field_simp
  ring

/-- For a void, where D = −1, the factor D/(1 + βD) equals −15(1 − nu)/(7 − 5nu). -/
theorem contrast_factor_of_void (nu : ℝ) (hnu : 0 < nu) (hne : 1 + 2 * (4 - 5 * nu) / (15 * (1 - nu)) * (-1) ≠ 0)
    (hne1 : 15 * (1 - nu) ≠ 0) (hne2 : 7 - 5 * nu ≠ 0) :
    (-1) / (1 + 2 * (4 - 5 * nu) / (15 * (1 - nu)) * (-1)) = (-15) * (1 - nu) / (7 - 5 * nu) := by
  grind

/-- With the stiffness invariants S = C_ijij = 3lam + 12G and T = C_iijj = 9lam + 6G of an isotropic solid, (3S − T)/30 equals the shear modulus G. -/
theorem shear_modulus_from_stiffness_invariants (lam G : ℝ) (hlam : 0 < lam) (hG : 0 < G) :
    (3 * (3 * lam + 12 * G) - (9 * lam + 6 * G)) / 30 = G := by
  ring

end ModulusInteractionOfASmallSphere
